import Mathlib

/-!
# Pair identities for the Lowe–Andersen and Peters thermostats

Two particles have masses mi, mj, reduced mass μ = mi·mj/(mi + mj), and velocity components vi, vj along their joining line. At fixed positions, a thermostat replaces u = vi − vj by up = a·u + sd·√(1 − a²)·ξ. Here ξ is a standard Gaussian number, 0 ≤ a ≤ 1, and sd = √(kB·T/μ) is the Maxwell standard deviation of u at temperature T. With du = up − u, the particles receive axial impulses +μ·du and −μ·du.

For time step t and rate Γ, let p = 1 − exp(−Γ·t). Peters takes a = 1 − p; Lowe–Andersen takes a = 0 with probability p, otherwise a = 1.

Between thermostat sweeps, particles move by velocity Verlet steps. For a harmonically bound pair on a line, x is the spring extension and om the angular frequency.
-/

open Real

namespace PairIdentitiesForTheLoweAndersen

/-- Changing vi by +(μ/mi)·du and vj by −(μ/mj)·du changes the axial relative velocity vi − vj by exactly du. -/
theorem pair_impulses_change_relative_velocity_by_du (mi mj vi vj du : ℝ) (hmi : 0 < mi) (hmj : 0 < mj) :
    vi + mi * mj / (mi + mj) / mi * du - (vj - mi * mj / (mi + mj) / mj * du) = vi - vj + du := by
  field_simp
  ring

/-- For any du, the impulses +μ·du and −μ·du leave the pair's axial momentum mi·vi + mj·vj unchanged. -/
theorem pair_impulses_conserve_axial_momentum (mi mj vi vj du : ℝ) (hmi : 0 < mi) (hmj : 0 < mj) :
    mi * (vi + mi * mj / (mi + mj) / mi * du) + mj * (vj - mi * mj / (mi + mj) / mj * du) = mi * vi + mj * vj := by
  field_simp
  ring

/-- The pair's kinetic energy along the axis is the centre-of-mass part (mi·vi + mj·vj)²/(2(mi + mj)) plus the relative part μ·(vi − vj)²/2. -/
theorem axial_kinetic_energy_splits_into_centre_of_mass_and_relative_parts (mi mj vi vj : ℝ) (hmi : 0 < mi) (hmj : 0 < mj) :
    mi * vi ^ 2 / 2 + mj * vj ^ 2 / 2 = (mi * vi + mj * vj) ^ 2 / (2 * (mi + mj)) + mi * mj / (mi + mj) * (vi - vj) ^ 2 / 2 := by
  field_simp
  ring

/-- For a > 0 and a² ≠ 1, the negated exponents of the Maxwell density of u and of the Gaussian transition density from u to up add up to (u² − 2·a·u·up + up²)/(2·sd²·(1 − a²)), an expression symmetric in u and up. -/
theorem maxwell_and_transition_exponents_sum_to_symmetric_form (sd u up a : ℝ) (hsd : 0 < sd) (ha : 0 < a) (hne : 2 * sd ^ 2 * (1 - a ^ 2) ≠ 0) :
    u ^ 2 / (2 * sd ^ 2) + (up - a * u) ^ 2 / (2 * sd ^ 2 * (1 - a ^ 2)) = (u ^ 2 - 2 * a * u * up + up ^ 2) / (2 * sd ^ 2 * (1 - a ^ 2)) := by
  grind

/-- The velocity Verlet step x′ = x + t·u − t²·om²·x/2, u′ = u − t·om²·(x + x′)/2 of a harmonically bound pair conserves u² + om²·(1 − om²·t²/4)·x², a modified energy divided by μ/2. -/
theorem harmonic_verlet_step_conserves_modified_energy (t om u x : ℝ) (ht : 0 < t) (hom : 0 < om) :
    (u - t * om ^ 2 * (2 * x + t * u - t ^ 2 * om ^ 2 * x / 2) / 2) ^ 2 + om ^ 2 * (1 - om ^ 2 * t ^ 2 / 4) * (x + t * u - t ^ 2 * om ^ 2 * x / 2) ^ 2 = u ^ 2 + om ^ 2 * (1 - om ^ 2 * t ^ 2 / 4) * x ^ 2 := by
  ring

/-- The drag term (1 − a)²·sd² and the noise term (1 − a²)·sd² of the Maxwell-averaged square of du in a Peters update add up to 2·(1 − a)·sd², that is, 2·p·sd². -/
theorem peters_mean_square_change_drag_plus_noise_sum (sd a : ℝ) (hsd : 0 < sd) (ha : 0 < a) :
    (1 - a) ^ 2 * sd ^ 2 + (1 - a ^ 2) * sd ^ 2 = 2 * (1 - a) * sd ^ 2 := by
  ring

end PairIdentitiesForTheLoweAndersen
